import Mathlib

/-!
# Electron-phonon linewidth in a metal: thermal kernel and two-temperature slopes

An electron state in a normal metal, at energy ω from the Fermi level, is broadened by emission and absorption of single phonons of energy ν, to second order in the coupling. Phonons and electrons have equilibrium occupations: nb is the phonon occupation n(ν), and fp and fm are the Fermi occupations at ω + ν and ω − ν.

Far from the Fermi level and at high temperature, the linewidth divided by 2πλ is t + s·q/t, up to the first correction. Here λ is the electron-phonon coupling constant, t = k_B·T is the thermal energy, with values t1 and t2 at two temperatures, q is the mean square phonon energy ⟨ω²⟩ weighted by α²F(ν)/ν, with α²F the Eliashberg function, and s = 1/12. The theorems take s as any positive number.
-/

open Real

namespace ElectronPhononLinewidthInAMetal

/-- The thermal weights of phonon emission and absorption, for scattering out of the state and into it, add up to 1 + 2n(ν) + f(ω + ν) − f(ω − ν). -/
theorem emission_absorption_weights_sum_to_thermal_kernel (nb fp fm : ℝ) (hnb : 0 < nb) (hfp : 0 < fp) (hfm : 0 < fm) :
    (nb + 1) * (1 - fm) + nb * fm + nb * (1 - fp) + (nb + 1) * fp = 1 + 2 * nb + fp - fm := by
  ring

/-- The line through the linewidths t + s·q/t at two thermal energies t1 and t2 has the slope 1 − s·q/(t1·t2), in units of 2πλ. -/
theorem slope_of_line_through_two_linewidths (s q t1 t2 : ℝ) (hs : 0 < s) (hq : 0 < q) (ht1 : 0 < t1) (ht2 : 0 < t2)
    (hne : t2 - t1 ≠ 0) :
    (t2 + s * q / t2 - (t1 + s * q / t1)) / (t2 - t1) = 1 - s * q / (t1 * t2) := by
  field_simp
  ring

/-- If the linewidth t + s·q/t is multiplied by t, its difference between two temperatures divided by the difference of t² is exactly 1, in units of 2πλ. -/
theorem slope_of_t_times_linewidth_against_t_squared (s q t1 t2 : ℝ) (hs : 0 < s) (hq : 0 < q) (ht1 : 0 < t1) (ht2 : 0 < t2)
    (hne : t2 ^ 2 - t1 ^ 2 ≠ 0) :
    (t2 * (t2 + s * q / t2) - t1 * (t1 + s * q / t1)) / (t2 ^ 2 - t1 ^ 2) = 1 := by
  field_simp
  ring

end ElectronPhononLinewidthInAMetal
